import Mathlib

/-!
# Residual resistivity of dilute impurities in an electron gas

Dilute, randomly placed, static impurities with spherical potentials scatter independent electrons in jellium at zero temperature. In SI units, k is the Fermi wave number, ms the electron mass, hb the reduced Planck constant and q the elementary charge. Counting both spins, the electron density is n = k³/(3π²), and the density of states per volume at the Fermi level is D = ms·k/(π²·hb²). The Fermi velocity is v = hb·k/ms.

The host has na atoms per volume, each giving zh electrons, and impurities replace a fraction cc of them. Their density is nᵢ = cc·na, and to leading order n = zh·na. Taken as given are the Boltzmann result Δρ = hb·k·nᵢ·σ/(n·q²) for the residual resistivity and the transport cross section σ = (4π/k²)·SS. Here SS stands for Σ (l + 1) sin²(δₗ − δₗ₊₁), summed over l ≥ 0, with δₗ the phase shifts at the Fermi level.
-/

open Real

namespace ResidualResistivityOfDiluteImpuritiesIn

/-- The density of states at the Fermi level times one third of the squared Fermi velocity equals k³/(3π²·ms), the electron density divided by the electron mass. -/
theorem dos_mul_fermi_velocity_sq_div_three_eq_density_div_mass (k ms hb : ℝ) (hk : 0 < k) (hms : 0 < ms) (hhb : 0 < hb) :
    ms * k / (π ^ 2 * hb ^ 2) * (hb * k / ms) ^ 2 / 3 = k ^ 3 / (3 * π ^ 2 * ms) := by
  field_simp

/-- With impurity density cc·na, electron density zh·na and transport cross section (4π/k²)·SS, the expression for the residual resistivity equals 4π·hb·cc·SS/(zh·q²·k). The atomic density na cancels. -/
theorem residual_resistivity_in_terms_of_atomic_fraction (k hb q zh cc na SS : ℝ) (hk : 0 < k) (hhb : 0 < hb) (hq : 0 < q) (hzh : 0 < zh)
    (hcc : 0 < cc) (hna : 0 < na) (hSS : 0 < SS) :
    hb * k * (cc * na) * (4 * π / k ^ 2) * SS / (zh * na * q ^ 2) = 4 * π * hb * cc * SS / (zh * q ^ 2 * k) := by
  field_simp

end ResidualResistivityOfDiluteImpuritiesIn
